import Mathlib

/-!
# Equilibrium and diffusion-limited growth of spherical precipitates in silicon

Closed, isothermal silicon contains n equal, widely spaced spherical precipitates (such as CoSi₂) per unit volume. Each has radius r and holds 4πr³/(3·Oms) metal atoms, Oms being the precipitate volume per metal atom. The total metal concentration C_tot is the dissolved concentration C plus the precipitated part.

The concentration in equilibrium with a sphere follows the linear Gibbs–Thomson law C_eq = C∞(1 + b/r), with flat-interface solubility C∞ and capillary length b. The scaled radius is x = r/r_m, where r_m⁴ = C∞·b·Oms/(4πn). At equilibrium, the excess C_tot − C∞ in units of C∞·b/r_m is gx = 1/x + x³/3, the sum of a dissolved and a precipitated contribution.

For quasi-stationary diffusion in a dilute solution with local equilibrium at the interface, each sphere gains 4π·Ds·r·(C − C_eq) atoms per unit time, where Ds is the metal's diffusivity in silicon.
-/

open Real

namespace EquilibriumAndDiffusionLimitedGrowthOf

/-- For a positive scaled radius x, the scaled equilibrium excess concentration gx = 1/x + x³/3 equals 4/3 + (x − 1)²(x² + 2x + 3)/(3x). -/
theorem scaled_excess_eq_four_thirds_add_remainder (x gx : ℝ) (hx : 0 < x) (egx : gx = 1 / x + x ^ 3 / 3) :
    gx = 4 / 3 + (x - 1) ^ 2 * (x ^ 2 + 2 * x + 3) / (3 * x) := by
  subst egx
  field_simp
  ring

/-- A sphere's diffusive uptake coefficient 4π·Ds·r, divided by the derivative of its number of metal atoms 4πr³/(3·Oms) with respect to r, equals the radial growth coefficient Ds·Oms/r. Here r, Oms and Ds are positive and the derivative is assumed nonzero. -/
theorem uptake_coefficient_div_atom_number_deriv_eq_growth_coefficient (r Oms Ds : ℝ) (hr : 0 < r) (hOms : 0 < Oms) (hDs : 0 < Ds)
    (hne : deriv (fun r ↦ 4 * π * r ^ 3 / (3 * Oms)) r ≠ 0) :
    4 * π * Ds * r / deriv (fun r ↦ 4 * π * r ^ 3 / (3 * Oms)) r = Ds * Oms / r := by
  have hder : HasDerivAt (fun r ↦ 4 * π * r ^ 3 / (3 * Oms)) _ r :=
    (((hasDerivAt_id' _).fun_pow 3).const_mul (4 * π)).div_const (3 * Oms)
  rw [hder.deriv]
  field_simp
  ring

end EquilibriumAndDiffusionLimitedGrowthOf
